import Mathlib

/-!
# Diamond growth from atomic hydrogen and methyl

Diamond grows from a hydrogen–methane plasma at constant temperature. Radical sites, a constant fraction q of all growth sites, capture methyl from the gas at frequency kc·M. An adsorbed methyl group desorbs at frequency kd or loses a hydrogen atom to atomic hydrogen at frequency ka·H, and is then incorporated into the crystal. H and M are the number densities of atomic hydrogen and methyl in the gas at the surface. The fraction of sites occupied by methyl is s0 at time zero, sol at time t and bar in the steady state. The growth speed is proportional to the steady incorporation rate per site. Kh stands for kd/ka, the hydrogen density at which desorption and abstraction are equally fast. P is the gas pressure, and a is the ratio of H to P, constant at fixed mole fractions and temperature.
-/

open Real

namespace DiamondGrowthFromAtomicHydrogenAnd

/-- The methyl coverage that relaxes exponentially from s0 to bar satisfies the surface balance: its time derivative is the capture rate per site minus the total loss frequency times the coverage. -/
theorem methyl_coverage_satisfies_rate_balance (H M kc kd ka t q s0 bar sol : ℝ) (hH : 0 < H) (hM : 0 < M) (hkc : 0 < kc) (hkd : 0 < kd)
    (hka : 0 < ka) (ht : 0 < t) (hq : 0 < q) (hs0 : 0 < s0)
    (ebar : bar = q * kc * M / (kd + ka * H))
    (esol : sol = bar + (s0 - bar) * exp ((-(kd + ka * H)) * t)) :
    deriv (fun t ↦ q * kc * M / (kd + ka * H) + (s0 - q * kc * M / (kd + ka * H)) * exp ((-(kd + ka * H)) * t)) t = q * kc * M - (kd + ka * H) * sol := by
  subst esol ebar
  have hder : HasDerivAt (fun t ↦ q * kc * M / (kd + ka * H) + (s0 - q * kc * M / (kd + ka * H)) * exp ((-(kd + ka * H)) * t)) _ t :=
    (((hasDerivAt_id' _).const_mul (-(kd + ka * H))).exp.const_mul (s0 - q * kc * M / (kd + ka * H))).const_add (q * kc * M / (kd + ka * H))
  rw [hder.deriv]
  field_simp
  ring

/-- At the steady methyl coverage, the incorporation rate per site equals the capture rate per site, kc·q·M, times the saturation factor H/(H + kd/ka). -/
theorem steady_incorporation_rate_saturates_in_hydrogen (H M kc kd ka q bar : ℝ) (hH : 0 < H) (hM : 0 < M) (hkc : 0 < kc) (hkd : 0 < kd)
    (hka : 0 < ka) (hq : 0 < q) (ebar : bar = q * kc * M / (kd + ka * H)) :
    ka * H * bar = kc * q * M * H / (H + kd / ka) := by
  subst ebar
  field_simp
  ring

/-- At fixed methyl density, the derivative of the logarithm of the growth speed with respect to the logarithm of the atomic hydrogen density is Kh/(H + Kh). -/
theorem hydrogen_exponent_of_growth_speed (H Kh : ℝ) (hH : 0 < H) (hKh : 0 < Kh) :
    H * deriv (fun H ↦ log (H / (H + Kh))) H = Kh / (H + Kh) := by
  have hder : HasDerivAt (fun H ↦ log (H / (H + Kh))) _ H :=
    ((hasDerivAt_id' _).fun_div ((hasDerivAt_id' _).add_const Kh) (by positivity)).log (by positivity)
  rw [hder.deriv]
  field_simp
  ring

/-- Doubling the atomic hydrogen density at fixed methyl density multiplies the growth speed by 2(H + Kh)/(2H + Kh). -/
theorem growth_speed_ratio_on_doubling_hydrogen (H Kh : ℝ) (hH : 0 < H) (hKh : 0 < Kh) :
    2 * H / (2 * H + Kh) / (H / (H + Kh)) = 2 * (H + Kh) / (2 * H + Kh) := by
  field_simp

/-- At fixed mole fractions and temperature, the derivative of the logarithm of the growth speed with respect to the logarithm of the pressure is 1 + Kh/(a·P + Kh), where a·P is the atomic hydrogen density. -/
theorem pressure_exponent_of_growth_speed (Kh P a : ℝ) (hKh : 0 < Kh) (hP : 0 < P) (ha : 0 < a) :
    P * deriv (fun P ↦ log (P * a * P / (a * P + Kh))) P = 1 + Kh / (a * P + Kh) := by
  have hder : HasDerivAt (fun P ↦ log (P * a * P / (a * P + Kh))) _ P :=
    ((((hasDerivAt_id' _).mul_const a).fun_mul (hasDerivAt_id' _)).fun_div (((hasDerivAt_id' _).const_mul a).add_const Kh) (by positivity)).log (by positivity)
  rw [hder.deriv]
  field_simp
  ring

end DiamondGrowthFromAtomicHydrogenAnd
